import Mathlib

/-!
# BCl₃ fraction and etch time of a metal oxide in a BCl₃–Cl₂ plasma

A metal oxide film etches in a BCl₃–Cl₂ plasma by two steps in sequence on each surface site: oxygen is removed, then the bared metal is chlorinated and leaves at once. The model takes the frequency of the first step as proportional to the BCl₃ fraction and that of the second as proportional to the Cl₂ fraction. All other plasma conditions stay fixed, nothing is deposited, and the surface is in its steady state.

x is the mole fraction of BCl₃ in the feed, and 1 − x is that of Cl₂. Per unit depth, oxygen removal takes the time a/x and chlorination the time b/(1 − x), with positive constants a and b. Their sum a/x + b/(1 − x) is the etch time per unit depth, the inverse of the etch rate.
-/

open Real

namespace BclFractionAndEtchTimeOf

/-- The derivative of the etch time per unit depth with respect to the BCl₃ fraction x is −a/x² + b/(1 − x)². -/
theorem deriv_etch_time_per_depth (x a b : ℝ) (hx : 0 < x) (ha : 0 < a) (hb : 0 < b) (hne : 1 - x ≠ 0)
    (hne1 : (1 - x) ^ 2 ≠ 0) :
    deriv (fun x ↦ a / x + b / (1 - x)) x = (-a) / x ^ 2 + b / (1 - x) ^ 2 := by
  have hder : HasDerivAt (fun x ↦ a / x + b / (1 - x)) _ x :=
    ((hasDerivAt_const _ a).fun_div (hasDerivAt_id' _) (by positivity)).fun_add ((hasDerivAt_const _ b).fun_div ((hasDerivAt_id' _).const_sub 1) hne)
  rw [hder.deriv]
  ring

/-- At the BCl₃ fraction √a/(√a + √b), the derivative of the etch time per unit depth with respect to the BCl₃ fraction is zero. -/
theorem etch_time_stationary_at_sqrt_fraction (a b : ℝ) (ha : 0 < a) (hb : 0 < b) (hne : 1 - √a / (√a + √b) ≠ 0) :
    deriv (fun x ↦ a / x + b / (1 - x)) (√a / (√a + √b)) = 0 := by
  have hder : HasDerivAt (fun x ↦ a / x + b / (1 - x)) _ (√a / (√a + √b)) :=
    ((hasDerivAt_const _ a).fun_div (hasDerivAt_id' _) (by positivity)).fun_add ((hasDerivAt_const _ b).fun_div ((hasDerivAt_id' _).const_sub 1) (by positivity))
  rw [hder.deriv]
  grind

/-- At the BCl₃ fraction √a/(√a + √b), the etch time per unit depth is (√a + √b)². -/
theorem etch_time_at_stationary_fraction (a b : ℝ) (ha : 0 < a) (hb : 0 < b) (hne : 1 - √a / (√a + √b) ≠ 0) :
    a / (√a / (√a + √b)) + b / (1 - √a / (√a + √b)) = (√a + √b) ^ 2 := by
  grind

/-- At the BCl₃ fraction a/(a + b), where oxygen removal and chlorination take equally long, the etch time per unit depth is 2(a + b). -/
theorem etch_time_at_equal_step_times (a b : ℝ) (ha : 0 < a) (hb : 0 < b) (hne : 1 - a / (a + b) ≠ 0) :
    a / (a / (a + b)) + b / (1 - a / (a + b)) = 2 * (a + b) := by
  grind

/-- The etch time per unit depth at equal step times, 2(a + b), minus that at the stationary point, (√a + √b)², is (√a − √b)². -/
theorem equal_step_time_minus_stationary_time (a b : ℝ) (ha : 0 < a) (hb : 0 < b) :
    2 * (a + b) - (√a + √b) ^ 2 = (√a - √b) ^ 2 := by
  grind

end BclFractionAndEtchTimeOf
